import Mathlib

/-!
# Density difference map and 1s overlap of the LCAO one-electron bond

One electron is shared by two fixed nuclei of equal charge, a distance R apart. Its orbital is a linear combination of two normalised 1s functions with common exponent ζ, one on each nucleus. Here a and b are the positive values of these functions at one point, and s is their overlap integral. The bonding (+) and antibonding (−) orbitals are taken as (a ± b)/√(2(1 ± s)), and their squares are the densities. The difference map subtracts the promolecule density (a² + b²)/2.

In the last theorem w = ζR, and Sw is the closed form e^(−w)(1 + w + w²/3) of the overlap. In momentum space the overlap equals 32/w times the residue of k·e^(ikw)/(1 + k²)⁴ at k = i, where k is momentum divided by ζ (atomic units). This relation and the residue, (e^(−w)/16)(w³/6 + w²/2 + w/2), are taken as given.
-/

open Real

namespace DensityDifferenceMapAndSOverlap

/-- For positive a, b and s, the bonding density (a + b)²/(2(1 + s)) minus the promolecule density equals (ab − s(a² + b²)/2)/(1 + s). -/
theorem bonding_density_minus_promolecule (a b s : ℝ) (ha : 0 < a) (hb : 0 < b) (hs : 0 < s) :
    (a + b) ^ 2 / (2 * (1 + s)) - (a ^ 2 + b ^ 2) / 2 = (a * b - s * (a ^ 2 + b ^ 2) / 2) / (1 + s) := by
  field_simp
  ring

/-- For positive a, b and s with s ≠ 1, the antibonding density (a − b)²/(2(1 − s)) minus the promolecule density equals −(ab − s(a² + b²)/2)/(1 − s). -/
theorem antibonding_density_minus_promolecule (a b s : ℝ) (ha : 0 < a) (hb : 0 < b) (hs : 0 < s) (hne : 2 * (1 - s) ≠ 0)
    (hne1 : 1 - s ≠ 0) :
    (a - b) ^ 2 / (2 * (1 - s)) - (a ^ 2 + b ^ 2) / 2 = (-(a * b - s * (a ^ 2 + b ^ 2) / 2)) / (1 - s) := by
  field_simp
  ring

/-- For w > 0, the residue expression (e^(−w)/16)(w³/6 + w²/2 + w/2), multiplied by 32/w, simplifies to the closed form Sw = e^(−w)(1 + w + w²/3) of the 1s overlap. -/
theorem residue_expression_eq_overlap_closed_form (w Sw : ℝ) (hw : 0 < w) (eSw : Sw = exp (-w) * (1 + w + w ^ 2 / 3)) :
    32 / w * exp (-w) / 16 * (w ^ 3 / 6 + w ^ 2 / 2 + w / 2) = Sw := by
  subst eSw
  field_simp
  ring

end DensityDifferenceMapAndSOverlap
